import Mathlib

/-!
# Capacitor mismatch in a capacitive threshold gate

A gate has n binary inputs, each coupled through its own capacitor to a common floating node. The node carries no net charge and has no parasitic capacitance. k inputs are high, at the supply voltage, and the others are at zero. The node voltage divided by the supply voltage is then the capacitance of the high inputs divided by the total capacitance. All capacitors have the same nominal value, which serves as the unit of capacitance.

The symbol u is the relative deviation of one capacitor from the nominal value while the others are nominal, and d is the size of a relative deviation shared by all capacitors, with either sign. The symbol th is the comparator threshold divided by the supply voltage. The decision variable is the capacitance of the high inputs minus th times the total capacitance; the gate returns 1 when it is positive.
-/

open Real

namespace CapacitorMismatchInACapacitiveThreshold

/-- The derivative of the node voltage, in units of the supply voltage, with respect to the relative deviation of a single capacitor is taken at zero deviation. Its squares, summed over the k high and n − k low inputs, give k(n − k)/n³. -/
theorem sum_sq_node_voltage_sensitivities (n k : ℝ) (hn : 0 < n) (hk : 0 < k) (hne : n + 0 ≠ 0) :
    k * (deriv (fun u ↦ (k + u) / (n + u)) 0) ^ 2 + (n - k) * (deriv (fun u ↦ k / (n + u)) 0) ^ 2 = k * (n - k) / n ^ 3 := by
  have hder1 : HasDerivAt (fun u ↦ (k + u) / (n + u)) _ 0 :=
    ((hasDerivAt_id' _).const_add k).fun_div ((hasDerivAt_id' _).const_add n) (by positivity)
  have hder2 : HasDerivAt (fun u ↦ k / (n + u)) _ 0 :=
    (hasDerivAt_const _ k).fun_div ((hasDerivAt_id' _).const_add n) (by positivity)
  rw [hder1.deriv, hder2.deriv]
  field_simp
  ring

/-- Capacitor deviations enter the decision variable with weight 1 − th for a high input and −th for a low one. The squares of these weights, summed over all inputs, give (k(n − k) + (n·th − k)²)/n. -/
theorem sum_sq_decision_variable_weights (n k th : ℝ) (hn : 0 < n) (hk : 0 < k) (hth : 0 < th) :
    k * (1 - th) ^ 2 + (n - k) * th ^ 2 = (k * (n - k) + (n * th - k) ^ 2) / n := by
  field_simp
  ring

/-- If half of the inputs are high with capacitances 1 + d and the other half are low with capacitances 1 − d, the node voltage is 1/2 + d/2 of the supply voltage. -/
theorem node_voltage_for_aligned_deviations (n d : ℝ) (hn : 0 < n) (hd : 0 < d) (hne : n / 2 * (1 + d) + n / 2 * (1 - d) ≠ 0) :
    n / 2 * (1 + d) / (n / 2 * (1 + d) + n / 2 * (1 - d)) = 1 / 2 + d / 2 := by
  field_simp
  ring

end CapacitorMismatchInACapacitiveThreshold
